import Mathlib

/-!
# Mass scaling and Arrhenius slope of the Vineyard hop rate

An interstitial atom in a rigid host crystal hops out of a potential well over a saddle. The motion is classical, the energy is harmonic around the minimum and around the saddle, the well is in thermal equilibrium, and each outward crossing counts as one hop. The ordinary frequencies are w1, w2, w3 at the minimum and u1, u2 for the stable modes at the saddle; the unstable mode there has the imaginary frequency i·us. They do not depend on temperature. When the atom's mass is made four times as large in the same potential, all of them halve. b is the inverse temperature 1/T, and d is the barrier height divided by Boltzmann's constant, E_m/k_B. The Vineyard rate is w1·w2·w3/(u1·u2)·exp(−d·b). A faulty variant, which treats the unstable mode as a stable one, also divides by us.
-/

open Real

namespace MassScalingAndArrheniusSlopeOf

/-- The prefactor of the faulty variant, with three frequencies above and three below, keeps its value when all six frequencies are halved. -/
theorem faulty_prefactor_unchanged_by_halving_frequencies (w1 w2 w3 u1 u2 us : ℝ) (hw1 : 0 < w1) (hw2 : 0 < w2) (hw3 : 0 < w3) (hu1 : 0 < u1)
    (hu2 : 0 < u2) (hus : 0 < us) :
    w1 / 2 * (w2 / 2) * (w3 / 2) / (u1 / 2 * (u2 / 2) * (us / 2)) = w1 * w2 * w3 / (u1 * u2 * us) := by
  ring

/-- The prefactor of the Vineyard rate, with three frequencies above and two below, halves when all five frequencies are halved. -/
theorem vineyard_prefactor_halves_with_frequencies (w1 w2 w3 u1 u2 : ℝ) (hw1 : 0 < w1) (hw2 : 0 < w2) (hw3 : 0 < w3) (hu1 : 0 < u1)
    (hu2 : 0 < u2) :
    w1 / 2 * (w2 / 2) * (w3 / 2) / (u1 / 2 * (u2 / 2)) = w1 * w2 * w3 / (u1 * u2) / 2 := by
  ring

/-- The logarithm of the Vineyard rate, as a function of inverse temperature, has the slope −E_m/k_B. -/
theorem vineyard_log_rate_slope (w1 w2 w3 u1 u2 b d : ℝ) (hw1 : 0 < w1) (hw2 : 0 < w2) (hw3 : 0 < w3) (hu1 : 0 < u1)
    (hu2 : 0 < u2) (hb : 0 < b) (hd : 0 < d) :
    deriv (fun b ↦ log (w1 * w2 * w3 / (u1 * u2) * exp ((-d) * b))) b = -d := by
  have hder : HasDerivAt (fun b ↦ log (w1 * w2 * w3 / (u1 * u2) * exp ((-d) * b))) _ b :=
    (((hasDerivAt_id' _).const_mul (-d)).exp.const_mul (w1 * w2 * w3 / (u1 * u2))).log (by positivity)
  rw [hder.deriv]
  field_simp

/-- The logarithm of the faulty variant, as a function of inverse temperature, has the slope −E_m/k_B. -/
theorem faulty_log_rate_slope (w1 w2 w3 u1 u2 us b d : ℝ) (hw1 : 0 < w1) (hw2 : 0 < w2) (hw3 : 0 < w3) (hu1 : 0 < u1)
    (hu2 : 0 < u2) (hus : 0 < us) (hb : 0 < b) (hd : 0 < d) :
    deriv (fun b ↦ log (w1 * w2 * w3 / (u1 * u2 * us) * exp ((-d) * b))) b = -d := by
  have hder : HasDerivAt (fun b ↦ log (w1 * w2 * w3 / (u1 * u2 * us) * exp ((-d) * b))) _ b :=
    (((hasDerivAt_id' _).const_mul (-d)).exp.const_mul (w1 * w2 * w3 / (u1 * u2 * us))).log (by positivity)
  rw [hder.deriv]
  field_simp

end MassScalingAndArrheniusSlopeOf
